import Mathlib

/-!
# Smallest pitch of a double-sided cylinder capacitor with tapered walls

Identical cup-shaped electrodes of height Hs and wall thickness ws stand with parallel axes in a common plate electrode, coated inside and outside with a conformal dielectric of thickness ts. The walls lean outward by the angle x (radians) from the vertical. The plate must keep a horizontal width of at least gs between neighbouring cells and a diameter of at least cs throughout each cup's core, whose depth is Hs − ws − ts.

The smallest pitches (distances between neighbouring axes) follow from this geometry and are taken as given. The cylinder needs 4·ts + 2·ws + gs + cs with vertical walls, and 2·ts + gs + cs + 2(ws + ts)/cos x + 2(Hs − ws − ts)·tan x with taper. A coated solid pillar of equal height and taper, with diameter at least ds everywhere, needs 2·ts + ds + gs + 2·Hs·tan x.
-/

open Real

namespace SmallestPitchOfADoubleSided

/-- The smallest pitch of the tapered cylinder minus that of the cylinder with vertical walls equals 2(Hs − ws − ts)·tan x + 2(ws + ts)(1/cos x − 1). -/
theorem tapered_minus_vertical_cylinder_pitch (ts ws gs cs Hs x : ℝ) (hts : 0 < ts) (hws : 0 < ws) (hgs : 0 < gs) (hcs : 0 < cs)
    (hHs : 0 < Hs) (hx : 0 < x) (hne : cos x ≠ 0) :
    2 * ts + gs + cs + 2 * (ws + ts) / cos x + 2 * (Hs - ws - ts) * tan x - (4 * ts + 2 * ws + gs + cs) = 2 * (Hs - ws - ts) * tan x + 2 * (ws + ts) * (1 / cos x - 1) := by
  ring

/-- For equal height and taper, the smallest pitch of the cylinder minus that of the pillar equals cs − ds + 2(ws + ts)(1/cos x − tan x), which does not contain the height Hs. -/
theorem tapered_cylinder_minus_pillar_pitch (ts ws gs cs ds Hs x : ℝ) (hts : 0 < ts) (hws : 0 < ws) (hgs : 0 < gs) (hcs : 0 < cs)
    (hds : 0 < ds) (hHs : 0 < Hs) (hx : 0 < x) (hne : cos x ≠ 0) :
    2 * ts + gs + cs + 2 * (ws + ts) / cos x + 2 * (Hs - ws - ts) * tan x - (2 * ts + ds + gs + 2 * Hs * tan x) = cs - ds + 2 * (ws + ts) * (1 / cos x - tan x) := by
  ring

end SmallestPitchOfADoubleSided
